import Mathlib

/-!
# Mixing angle and Child's resonance width at a diatomic curve crossing

A diatomic molecule's repulsive diabatic curve V₁ crosses a bound curve V₂ at separation Rₓ, with constant coupling ww. Locally V₂−V₁ = ff·xx, where xx = R−Rₓ. Levels above the crossing become resonances, described semiclassically by two routes: diabatic (lower adiabatic curve inside Rₓ, upper outside) and adiabatic (upper curve throughout). Their angular frequencies are w2 and wp, their periods t2 and tp; the detuning dd is the diabatic minus the adiabatic level energy. The Landau–Zener probability of staying on a diabatic curve is pp; qq = 1−pp, uu = qq/pp, and hb is ħ. The mean period is tb = pp·t2+qq·tp, the dimensionless detuning is etas = t2·tp·dd/(hb·tb), and xs = uu·w2/wp. Child's formula for the full width near level coincidence is taken as given: Gs = 2π·xs·(xs+w2/wp)·dd²/(hb·w2·(1+xs)³).
-/

open Real

namespace MixingAngleAndChildSResonance

/-- At a linear crossing, the mixing angle π/4 + arctan(ff·xx/(2·ww))/2 of the two electronic states has as its derivative with respect to the displacement xx the Lorentzian ww·ff/(4·ww² + ff²·xx²). -/
theorem mixing_angle_derivative_is_lorentzian (ff ww xx : ℝ) (hff : 0 < ff) (hww : 0 < ww) (hne : 4 * ww ^ 2 + ff ^ 2 * xx ^ 2 ≠ 0) :
    deriv (fun xx ↦ π / 4 + arctan (ff * xx / (2 * ww)) / 2) xx = ww * ff / (4 * ww ^ 2 + ff ^ 2 * xx ^ 2) := by
  have hder : HasDerivAt (fun xx ↦ π / 4 + arctan (ff * xx / (2 * ww)) / 2) _ xx :=
    ((((hasDerivAt_id' _).const_mul ff).div_const (2 * ww)).arctan.div_const 2).const_add (π / 4)
  rw [hder.deriv]
  field_simp
  ring

/-- Child's width Gs equals hb·pp·qq·etas²/tb: ħ over the mean period, times the product of the two passage probabilities and the square of the dimensionless detuning. -/
theorem child_width_in_terms_of_dimensionless_detuning (uu w2 wp hb dd xs Gs t2 pp qq tp tb etas : ℝ) (huu : 0 < uu) (hw2 : 0 < w2)
    (hwp : 0 < wp) (hhb : 0 < hb) (exs : xs = uu * w2 / wp)
    (eGs : Gs = 2 * π * xs * (xs + w2 / wp) * dd ^ 2 / (hb * w2 * (1 + xs) ^ 3))
    (et2 : t2 = 2 * π / w2) (epp : pp = 1 / (1 + uu)) (eqq : qq = uu / (1 + uu))
    (etp : tp = 2 * π / wp) (etb : tb = pp * t2 + qq * tp)
    (eetas : etas = t2 * tp * dd / (hb * tb)) :
    Gs = hb * pp * qq * etas ^ 2 / tb := by
  subst eetas etb etp eqq epp et2 eGs exs
  field_simp
  ring

/-- Written with the passage probabilities, the periods of the two routes, the mean period and the level detuning, Child's width Gs equals pp·qq·t2²·tp²·dd²/(hb·tb³). -/
theorem child_width_in_terms_of_periods_and_detuning (uu w2 wp hb dd xs Gs pp qq t2 tp tb : ℝ) (huu : 0 < uu) (hw2 : 0 < w2) (hwp : 0 < wp)
    (hhb : 0 < hb) (exs : xs = uu * w2 / wp)
    (eGs : Gs = 2 * π * xs * (xs + w2 / wp) * dd ^ 2 / (hb * w2 * (1 + xs) ^ 3))
    (epp : pp = 1 / (1 + uu)) (eqq : qq = uu / (1 + uu)) (et2 : t2 = 2 * π / w2)
    (etp : tp = 2 * π / wp) (etb : tb = pp * t2 + qq * tp) :
    Gs = pp * qq * t2 ^ 2 * tp ^ 2 * dd ^ 2 / (hb * tb ^ 3) := by
  subst etb etp et2 eqq epp eGs exs
  field_simp
  ring

end MixingAngleAndChildSResonance
